import Mathlib

/-!
# Phosphorus balance in gas-doped float-zone silicon

A silicon crystal of cross-section aa grows at speed vv from an undoped feed rod. The well-mixed melt, of constant volume vol and free surface ss, absorbs f phosphorus atoms per unit time. With melt concentration C, the crystal freezes with concentration kk·C, without solid diffusion, and evaporation removes ee·C atoms per unit area and time. Hence vol·dC/dt = f − (kk·vv·aa + ee·ss)·C, where t is time. The crystal concentration at time zero is cinit, and dd is the length grown after the supply is abruptly shut off.

The speed uu = ee·ss/(kk·aa) measures evaporation, and va, vb are the growth speeds of two otherwise identical runs. When va + uu is inferred from their steady concentrations, its first-order relative error is the gain G = (vb + uu)/(vb − va) times the difference of their relative errors.
-/

open Real

namespace PhosphorusBalanceInGasDopedFloat

/-- The crystal concentration that relaxes exponentially from cinit toward the steady level f/(vv·aa + ee·ss/kk), at the rate (kk·vv·aa + ee·ss)/vol, satisfies the phosphorus balance for t > 0, the melt concentration being the crystal concentration divided by kk. -/
theorem exponential_relaxation_solves_dopant_balance (f kk vv aa ee ss vol t cinit : ℝ) (hf : 0 < f) (hkk : 0 < kk) (hvv : 0 < vv)
    (haa : 0 < aa) (hee : 0 < ee) (hss : 0 < ss) (hvol : 0 < vol) (ht : 0 < t)
    (hcinit : 0 < cinit) :
    vol / kk * deriv (fun t ↦ f / (vv * aa + ee * ss / kk) + (cinit - f / (vv * aa + ee * ss / kk)) * exp ((-(kk * vv * aa + ee * ss)) * t / vol)) t = f - (kk * vv * aa + ee * ss) * (f / (vv * aa + ee * ss / kk) + (cinit - f / (vv * aa + ee * ss / kk)) * exp ((-(kk * vv * aa + ee * ss)) * t / vol)) / kk := by
  have hder : HasDerivAt (fun t ↦ f / (vv * aa + ee * ss / kk) + (cinit - f / (vv * aa + ee * ss / kk)) * exp ((-(kk * vv * aa + ee * ss)) * t / vol)) _ t :=
    ((((hasDerivAt_id' _).const_mul (-(kk * vv * aa + ee * ss))).div_const vol).exp.const_mul (cinit - f / (vv * aa + ee * ss / kk))).const_add (f / (vv * aa + ee * ss / kk))
  rw [hder.deriv]
  field_simp
  ring

/-- The relaxation rate (kk·vv·aa + ee·ss)/vol equals aa·(vv + uu)/W, where uu = ee·ss/(kk·aa) and W = vol/kk. -/
theorem relaxation_rate_in_combined_parameters (kk vv aa ee ss vol : ℝ) (hkk : 0 < kk) (hvv : 0 < vv) (haa : 0 < aa) (hee : 0 < ee)
    (hss : 0 < ss) (hvol : 0 < vol) :
    (kk * vv * aa + ee * ss) / vol = aa * (vv + ee * ss / (kk * aa)) / (vol / kk) := by
  field_simp

/-- The product of the steady crystal concentration, the growth speed and the logarithmic decay over the length dd (the relaxation rate times dd/vv) equals kk·f·dd/vol, which contains neither the speed nor the evaporation coefficient. -/
theorem steady_level_times_speed_times_log_decay_eq (f kk vv aa ee ss vol dd : ℝ) (hf : 0 < f) (hkk : 0 < kk) (hvv : 0 < vv) (haa : 0 < aa)
    (hee : 0 < ee) (hss : 0 < ss) (hvol : 0 < vol) (hdd : 0 < dd) :
    f / (vv * aa + ee * ss / kk) * vv * ((kk * vv * aa + ee * ss) / vol * dd / vv) = kk * f * dd / vol := by
  field_simp

/-- For distinct growth speeds, the derivative of the error gain G = (vb + uu)/(vb − va) with respect to vb, at fixed va and uu, is −(va + uu)/(vb − va)². -/
theorem deriv_error_gain_wrt_second_speed (uu va vb : ℝ) (huu : 0 < uu) (hva : 0 < va) (hvb : 0 < vb) (hne : vb - va ≠ 0)
    (hne1 : (vb - va) ^ 2 ≠ 0) :
    deriv (fun vb ↦ (vb + uu) / (vb - va)) vb = (-(va + uu)) / (vb - va) ^ 2 := by
  have hder : HasDerivAt (fun vb ↦ (vb + uu) / (vb - va)) _ vb :=
    ((hasDerivAt_id' _).add_const uu).fun_div ((hasDerivAt_id' _).sub_const va) hne
  rw [hder.deriv]
  ring

end PhosphorusBalanceInGasDopedFloat
